import Mathlib

/-!
# Injection crossover of carrier lifetimes in iron-contaminated silicon

Iron in uniform, non-degenerate p-type silicon is either isolated or paired with boron. Each form recombines carriers through one level with Shockley–Read–Hall kinetics. Equilibrium electron and hole densities are m0 and q0; injection raises both by d. For isolated iron, ua and ub are the inverse electron and hole capture coefficients, and i1 and j1 the electron and hole densities with the Fermi energy at the effective level; for pairs these are uc, ud, i2 and j2. K1 (isolated) and K2 (paired) are iron-limited lifetime times iron concentration. S1 and S2 are their high-injection limits, A1 and A2 their low-injection limits times m0 + q0. dc is the crossover density, where K1 = K2. G is the depth of the pair level below the conduction band, Ns that band's effective density of states, and th the thermal energy.
-/

open Real

namespace InjectionCrossoverOfCarrierLifetimesIn

/-- The slope of K1 with respect to the injected density d is a constant divided by (m0 + q0 + d)². The constant is ua (m0 − j1) + ub (q0 − i1). -/
theorem deriv_lifetime_times_concentration_wrt_injection (ua ub m0 q0 i1 j1 d : ℝ) (hua : 0 < ua) (hub : 0 < ub) (hm0 : 0 < m0) (hq0 : 0 < q0)
    (hi1 : 0 < i1) (hj1 : 0 < j1) (hd : 0 < d) :
    deriv (fun d ↦ (ua * (q0 + j1 + d) + ub * (m0 + i1 + d)) / (m0 + q0 + d)) d = (ua * (m0 - j1) + ub * (q0 - i1)) / (m0 + q0 + d) ^ 2 := by
  have hder : HasDerivAt (fun d ↦ (ua * (q0 + j1 + d) + ub * (m0 + i1 + d)) / (m0 + q0 + d)) _ d :=
    ((((hasDerivAt_id' _).const_add (q0 + j1)).const_mul ua).fun_add (((hasDerivAt_id' _).const_add (m0 + i1)).const_mul ub)).fun_div ((hasDerivAt_id' _).const_add (m0 + q0)) (by positivity)
  rw [hder.deriv]
  ring

/-- The difference K2 − K1 between paired and isolated iron equals (S1 − S2)(dc − d) divided by m0 + q0 + d. -/
theorem paired_sub_isolated_eq_distance_from_crossover (ua ub uc ud m0 q0 i1 j1 i2 j2 d K1 K2 S1 S2 A1 A2 dc : ℝ) (hua : 0 < ua) (hub : 0 < ub)
    (huc : 0 < uc) (hud : 0 < ud) (hm0 : 0 < m0) (hq0 : 0 < q0) (hi1 : 0 < i1) (hj1 : 0 < j1)
    (hi2 : 0 < i2) (hj2 : 0 < j2) (hd : 0 < d) (hne : S1 - S2 ≠ 0)
    (eK1 : K1 = (ua * (q0 + j1 + d) + ub * (m0 + i1 + d)) / (m0 + q0 + d))
    (eK2 : K2 = (uc * (q0 + j2 + d) + ud * (m0 + i2 + d)) / (m0 + q0 + d))
    (eS1 : S1 = ua + ub) (eS2 : S2 = uc + ud) (eA1 : A1 = ua * (q0 + j1) + ub * (m0 + i1))
    (eA2 : A2 = uc * (q0 + j2) + ud * (m0 + i2)) (edc : dc = (A2 - A1) / (S1 - S2)) :
    K2 - K1 = (S1 - S2) * (dc - d) / (m0 + q0 + d) := by
  subst edc eA2 eA1 eS2 eS1 eK2 eK1
  field_simp
  ring

/-- The inverse lifetime for paired iron minus that for isolated iron, per iron concentration, is written with the factor d − dc. It is therefore zero at the crossover density. -/
theorem inverse_lifetime_difference_per_iron_concentration (ua ub uc ud m0 q0 i1 j1 i2 j2 d A1 A2 K1 K2 S1 S2 dc : ℝ) (hua : 0 < ua) (hub : 0 < ub)
    (huc : 0 < uc) (hud : 0 < ud) (hm0 : 0 < m0) (hq0 : 0 < q0) (hi1 : 0 < i1) (hj1 : 0 < j1)
    (hi2 : 0 < i2) (hj2 : 0 < j2) (hd : 0 < d) (hne : S1 - S2 ≠ 0)
    (eA1 : A1 = ua * (q0 + j1) + ub * (m0 + i1)) (eA2 : A2 = uc * (q0 + j2) + ud * (m0 + i2))
    (eK1 : K1 = (ua * (q0 + j1 + d) + ub * (m0 + i1 + d)) / (m0 + q0 + d))
    (eK2 : K2 = (uc * (q0 + j2 + d) + ud * (m0 + i2 + d)) / (m0 + q0 + d))
    (eS1 : S1 = ua + ub) (eS2 : S2 = uc + ud) (edc : dc = (A2 - A1) / (S1 - S2)) :
    1 / K2 - 1 / K1 = (S1 - S2) * (d - dc) * (m0 + q0 + d) / ((A1 + S1 * d) * (A2 + S2 * d)) := by
  subst edc eS2 eS1 eK2 eK1 eA2 eA1
  field_simp
  ring

/-- At the crossover density, the product of iron-limited lifetime and iron concentration equals (S1 A2 − S2 A1) / ((S1 − S2)(m0 + q0) + A2 − A1). -/
theorem lifetime_times_concentration_at_crossover (ua ub uc ud m0 q0 i1 j1 i2 j2 A1 A2 S1 S2 dc : ℝ) (hua : 0 < ua) (hub : 0 < ub)
    (huc : 0 < uc) (hud : 0 < ud) (hm0 : 0 < m0) (hq0 : 0 < q0) (hi1 : 0 < i1) (hj1 : 0 < j1)
    (hi2 : 0 < i2) (hj2 : 0 < j2) (hne : S1 - S2 ≠ 0) (hne1 : m0 + q0 + dc ≠ 0)
    (hne2 : (S1 - S2) * (m0 + q0) + A2 - A1 ≠ 0) (eA1 : A1 = ua * (q0 + j1) + ub * (m0 + i1))
    (eA2 : A2 = uc * (q0 + j2) + ud * (m0 + i2)) (eS1 : S1 = ua + ub) (eS2 : S2 = uc + ud)
    (edc : dc = (A2 - A1) / (S1 - S2)) :
    (ua * (q0 + j1 + dc) + ub * (m0 + i1 + dc)) / (m0 + q0 + dc) = (S1 * A2 - S2 * A1) / ((S1 - S2) * (m0 + q0) + A2 - A1) := by
  subst edc eS2 eS1 eA2 eA1
  grind

/-- The numerator A2 − A1 of the crossover density is written out in terms of the inverse capture coefficients, the equilibrium densities and the level densities of both forms of iron. -/
theorem crossover_numerator_expansion (ua ub uc ud m0 q0 i1 j1 i2 j2 A1 A2 : ℝ) (hua : 0 < ua) (hub : 0 < ub) (huc : 0 < uc)
    (hud : 0 < ud) (hm0 : 0 < m0) (hq0 : 0 < q0) (hi1 : 0 < i1) (hj1 : 0 < j1) (hi2 : 0 < i2)
    (hj2 : 0 < j2) (eA1 : A1 = ua * (q0 + j1) + ub * (m0 + i1))
    (eA2 : A2 = uc * (q0 + j2) + ud * (m0 + i2)) :
    A2 - A1 = (uc - ua) * q0 + ud * i2 + uc * j2 - ua * j1 + (ud - ub) * m0 - ub * i1 := by
  subst eA2 eA1
  ring

/-- The approximate crossover density keeps only the numerator terms (uc − ua) q0 and ud Ns exp(−G/th). Its derivative with respect to the pair-level depth G at fixed temperature is −ud Ns exp(−G/th) / (th (S1 − S2)). -/
theorem deriv_approx_crossover_wrt_pair_level_depth (ua ub uc ud q0 G th Ns S1 S2 : ℝ) (hua : 0 < ua) (hub : 0 < ub) (huc : 0 < uc)
    (hud : 0 < ud) (hq0 : 0 < q0) (hG : 0 < G) (hth : 0 < th) (hNs : 0 < Ns)
    (hne : ua + ub - (uc + ud) ≠ 0) (hne1 : th * (S1 - S2) ≠ 0) (eS1 : S1 = ua + ub)
    (eS2 : S2 = uc + ud) :
    deriv (fun G ↦ ((uc - ua) * q0 + ud * Ns * exp ((-G) / th)) / (ua + ub - (uc + ud))) G = (-ud) * Ns * exp ((-G) / th) / (th * (S1 - S2)) := by
  subst eS2 eS1
  have hder : HasDerivAt (fun G ↦ ((uc - ua) * q0 + ud * Ns * exp ((-G) / th)) / (ua + ub - (uc + ud))) _ G :=
    ((((hasDerivAt_id' _).fun_neg.div_const th).exp.const_mul (ud * Ns)).const_add ((uc - ua) * q0)).div_const (ua + ub - (uc + ud))
  rw [hder.deriv]
  field_simp

end InjectionCrossoverOfCarrierLifetimesIn
